import Mathlib

/-!
# Fermi-level pinning and band bending at a metal contact on an n-type semiconductor

A metal contacts an n-type semiconductor in equilibrium. The electron barrier, from the Fermi level up to the conduction-band edge at the interface, is taken to be s·(w − x) + (1 − s)·(g − e). Here s is the pinning parameter, w the work function of the metal, x the electron affinity of the semiconductor, g its band gap, and e the height above the valence-band edge at which the interface favours the Fermi level.

For the band bending, the donors are uniform and fully ionised, and electrons and holes obey Boltzmann statistics. u is the upward band bending relative to the bulk, divided by kT, and a is the bulk hole density divided by the donor density. The function G(u) = u + a·(exp u − 1) + (1 + a)·(exp(−u) − 1) is half the squared slope of u, with depth measured in units of √(εkT/(q²N)), where ε is the permittivity, q the elementary charge and N the donor density.
-/

open Real

namespace FermiLevelPinningAndBandBending

/-- The gap minus the electron barrier, which is the height of the Fermi level above the valence-band edge at the interface, equals the mean of the pinned value e and the unpinned value g + x − w, with weights 1 − s and s. -/
theorem fermi_level_above_valence_edge_eq_weighted_mean (s g w x e : ℝ) (hs : 0 < s) (hg : 0 < g) (hw : 0 < w) (hx : 0 < x) (he : 0 < e) :
    g - (s * (w - x) + (1 - s) * (g - e)) = (1 - s) * e + s * (g + x - w) := by
  ring

/-- The derivative of G with respect to the band bending u is 1 + a·exp u − (1 + a)·exp(−u), the net charge density of donors, holes and electrons divided by that of the donors. -/
theorem deriv_half_sq_bending_slope_eq_charge_density (u a : ℝ) (hu : 0 < u) (ha : 0 < a) :
    deriv (fun u ↦ u + a * (exp u - 1) + (1 + a) * (exp (-u) - 1)) u = 1 + a * exp u - (1 + a) * exp (-u) := by
  have hder : HasDerivAt (fun u ↦ u + a * (exp u - 1) + (1 + a) * (exp (-u) - 1)) _ u :=
    ((hasDerivAt_id' _).fun_add (((hasDerivAt_id' _).exp.sub_const 1).const_mul a)).fun_add (((hasDerivAt_id' _).fun_neg.exp.sub_const 1).const_mul (1 + a))
  rw [hder.deriv]
  ring

end FermiLevelPinningAndBandBending
